import Mathlib

/-!
# Mass-gradient force and current in a graded semiconductor

Electrons occupy an isotropic parabolic band whose edge and effective mass vary with position. Their energy is the band edge plus ħ²k²/(2m).

In the first theorem, x is the position coordinate in a fixed length unit, kx, ky, kz are the wave-vector components, k2 is their squared magnitude and hs is ħ. The model band edge is Aa·sin x, the mass is mx = M0(1 + b·x²), and Fx is the x-component of the force.

The second concerns a base of width W with uniform temperature T and mobility μ, nondegenerate electrons, and band edge and ln m linear in position. Here s is the position divided by W, na and nb are the electron densities at s = 0 and s = 1, and npr is the density at s. With ΔE the fall of the band edge across the base, e1 = ΔE/(k_BT) + (3/2) ln(m(1)/m(0)). The charge current density is (μk_BT/W)(dn/ds − e1·n).
-/

open Real

namespace MassGradientForceAndCurrentIn

/-- For the band edge Aa·sin x and the mass M0(1 + b·x²), minus the x-derivative of the electron energy at fixed wave vector equals the band-edge force plus the mass-gradient force. -/
theorem force_eq_band_edge_force_add_mass_gradient_force (x kx ky kz hs M0 b Aa k2 mx Fx : ℝ) (hx : 0 < x) (hkx : 0 < kx) (hky : 0 < ky)
    (hkz : 0 < kz) (hhs : 0 < hs) (hM0 : 0 < M0) (hb : 0 < b) (hAa : 0 < Aa)
    (ek2 : k2 = kx ^ 2 + ky ^ 2 + kz ^ 2) (emx : mx = M0 * (1 + b * x ^ 2))
    (eFx : Fx = (-deriv (fun x ↦ Aa * sin x) x) + hs ^ 2 * k2 / (2 * mx ^ 2) * deriv (fun x ↦ M0 * (1 + b * x ^ 2)) x) :
    -deriv (fun x ↦ Aa * sin x + hs ^ 2 * (kx ^ 2 + ky ^ 2 + kz ^ 2) / (2 * (M0 * (1 + b * x ^ 2)))) x = Fx := by
  subst eFx emx ek2
  have hder1 : HasDerivAt (fun x ↦ Aa * sin x + hs ^ 2 * (kx ^ 2 + ky ^ 2 + kz ^ 2) / (2 * (M0 * (1 + b * x ^ 2)))) _ x :=
    ((hasDerivAt_id' _).sin.const_mul Aa).fun_add ((hasDerivAt_const _ (hs ^ 2 * (kx ^ 2 + ky ^ 2 + kz ^ 2))).fun_div ((((((hasDerivAt_id' _).fun_pow 2).const_mul b).const_add 1).const_mul M0).const_mul 2) (by positivity))
  have hder2 : HasDerivAt (fun x ↦ Aa * sin x) _ x :=
    (hasDerivAt_id' _).sin.const_mul Aa
  have hder3 : HasDerivAt (fun x ↦ M0 * (1 + b * x ^ 2)) _ x :=
    ((((hasDerivAt_id' _).fun_pow 2).const_mul b).const_add 1).const_mul M0
  rw [hder1.deriv, hder2.deriv, hder3.deriv]
  field_simp
  ring

/-- For the density profile npr, the current density in units of μk_BT/W is −e1·(na + (na − nb)/(exp e1 − 1)), which does not depend on the position s. -/
theorem graded_base_density_profile_gives_constant_current (s e1 na nb npr : ℝ) (hs : 0 < s) (he1 : 0 < e1) (hna : 0 < na) (hnb : 0 < nb)
    (hne : exp e1 - 1 ≠ 0) (enpr : npr = na - (na - nb) * (exp (e1 * s) - 1) / (exp e1 - 1)) :
    deriv (fun s ↦ na - (na - nb) * (exp (e1 * s) - 1) / (exp e1 - 1)) s - e1 * npr = (-e1) * (na + (na - nb) / (exp e1 - 1)) := by
  subst enpr
  have hder : HasDerivAt (fun s ↦ na - (na - nb) * (exp (e1 * s) - 1) / (exp e1 - 1)) _ s :=
    (((((hasDerivAt_id' _).const_mul e1).exp.sub_const 1).const_mul (na - nb)).div_const (exp e1 - 1)).const_sub na
  rw [hder.deriv]
  ring

end MassGradientForceAndCurrentIn
